import Mathlib

/-!
# Electron sheet density and current transfer under a recessed ScAlN/GaN contact

A metal contacts a GaN electron gas through a ScAlN barrier. In the first theorem, x is the remaining barrier thickness, ep its permittivity, ph the drop in conduction-band-edge energy across it, sg the net bound interface sheet charge and qq the elementary charge. With no charge in the barrier and no field below the gas, Gauss's law gives the electron sheet density (sg − ep·ph/(qq·x))/qq.

In the second theorem, x is position along a contact of length l, and lam is the transfer length √(contact resistivity/sheet resistance). The gas voltage relative to the metal obeys V″ = V/lam². Current enters at x = 0 and vanishes at x = l, so V(x) = cosh((l − x)/lam) up to a constant factor. The width-normalised contact resistance is the sheet resistance times −V(0)/V′(0), where V′ = dV/dx.
-/

open Real

namespace ElectronSheetDensityAndCurrentTransfer

/-- For positive parameters, the sheet density (sg − ep·ph/(qq·x))/qq equals the thick-barrier density sg/qq times the factor 1 − t_c/x, where t_c = ep·ph/(qq·sg) is the critical thickness. -/
theorem sheet_density_eq_thick_barrier_density_mul_depletion_factor (x sg ep ph qq : ℝ) (hx : 0 < x) (hsg : 0 < sg) (hep : 0 < ep) (hph : 0 < ph)
    (hqq : 0 < qq) :
    (sg - ep * ph / (qq * x)) / qq = sg / qq * (1 - ep * ph / (qq * sg) / x) := by
  field_simp

/-- For the voltage profile V(x) = cosh((l − x)/lam) with positive l and lam and V′(0) ≠ 0, the negated voltage-to-slope ratio at the contact edge, −V(0)/V′(0), equals lam/tanh(l/lam), that is, lam·coth(l/lam). -/
theorem neg_edge_voltage_over_slope_eq_transfer_length_mul_coth (l lam : ℝ) (hl : 0 < l) (hlam : 0 < lam)
    (hne : deriv (fun x ↦ cosh ((l - x) / lam)) 0 ≠ 0) :
    (-cosh (l / lam)) / deriv (fun x ↦ cosh ((l - x) / lam)) 0 = lam / tanh (l / lam) := by
  have hder : HasDerivAt (fun x ↦ cosh ((l - x) / lam)) _ 0 :=
    (((hasDerivAt_id' _).const_sub l).div_const lam).cosh
  rw [hder.deriv]
  simp only [Real.sinh_eq, Real.cosh_eq, Real.tanh_eq_sinh_div_cosh]
  field_simp
  ring

end ElectronSheetDensityAndCurrentTransfer
